import Mathlib

/-!
# Charge response and the stretching force constant of a two-level LiH model

Two electrons occupy the lower level of a two-orbital LiH model. With bond extension w (also written u), the hopping is t = ts·exp(−ks·w). Ds is the Li-minus-H difference of site energies, including site potentials. The level gap is W = √(Ds² + 4t²), and x = Ds/W electrons are transferred from Li to H. The charge energy is ½Kx², where K = U₁ + U₂ − 2g combines the Hubbard energies and the distance-dependent intersite Coulomb term g.

At equilibrium (w = 0), xs = x, Ks = K, Kd = dK/dw, cs = ∂x/∂Ds at fixed w, and bs = ∂x/∂w at fixed Ds. Taken as premises, the self-consistent charge flow is dx/dw = (bs − cs·Kd·xs)/(1 + Ks·cs), and the harmonic force constant is its fixed-potential value plus ½(d²K/dw²)·xs² plus the charge-response term bs·(Ks·dx/dw + Kd·xs) + Kd·xs·dx/dw. All theorem parameters are positive.
-/

open Real

namespace ChargeResponseAndTheStretchingForce

/-- At fixed site-energy difference Ds, the derivative of the level gap W with respect to the bond extension at w = 0 is −4·ks·ts²/W, where W = √(Ds² + 4·ts²). -/
theorem level_gap_slope_at_fixed_potentials (Ds ts ks : ℝ) (hDs : 0 < Ds) (hts : 0 < ts) (hks : 0 < ks) :
    deriv (fun w ↦ √(Ds ^ 2 + 4 * ts ^ 2 * exp ((-2) * ks * w))) 0 = (-4) * ks * ts ^ 2 / √(Ds ^ 2 + 4 * ts ^ 2) := by
  have hder : HasDerivAt (fun w ↦ √(Ds ^ 2 + 4 * ts ^ 2 * exp ((-2) * ks * w))) _ 0 :=
    ((((hasDerivAt_id' _).const_mul ((-2) * ks)).exp.const_mul (4 * ts ^ 2)).const_add (Ds ^ 2)).sqrt (by positivity)
  rw [hder.deriv]
  simp
  ring

/-- At fixed site-energy difference Ds, the derivative of the charge transfer x = Ds/W with respect to the bond extension at w = 0 is ks·Ds·4·ts²/W³, where W = √(Ds² + 4·ts²). -/
theorem charge_transfer_slope_at_fixed_potentials (Ds ts ks : ℝ) (hDs : 0 < Ds) (hts : 0 < ts) (hks : 0 < ks) :
    deriv (fun w ↦ Ds / √(Ds ^ 2 + 4 * ts ^ 2 * exp ((-2) * ks * w))) 0 = ks * Ds * 4 * ts ^ 2 / (√(Ds ^ 2 + 4 * ts ^ 2)) ^ 3 := by
  have hder : HasDerivAt (fun w ↦ Ds / √(Ds ^ 2 + 4 * ts ^ 2 * exp ((-2) * ks * w))) _ 0 :=
    (hasDerivAt_const _ Ds).fun_div (((((hasDerivAt_id' _).const_mul ((-2) * ks)).exp.const_mul (4 * ts ^ 2)).const_add (Ds ^ 2)).sqrt (by positivity)) (by positivity)
  rw [hder.deriv]
  simp
  ring

/-- Substituting the self-consistent charge flow dx/dw = (bs − cs·Kd·xs)/(1 + Ks·cs) into the charge-response term bs·(Ks·dx/dw + Kd·xs) + Kd·xs·dx/dw of the force constant gives [bs²·Ks + 2·bs·Kd·xs − cs·(Kd·xs)²]/(1 + Ks·cs). -/
theorem charge_response_term_with_distance_dependent_kernel (Ks cs bs Kd xs : ℝ) (hKs : 0 < Ks) (hcs : 0 < cs) (hbs : 0 < bs) (hKd : 0 < Kd)
    (hxs : 0 < xs) :
    bs * (Ks * (bs - cs * Kd * xs) / (1 + Ks * cs) + Kd * xs) + Kd * xs * (bs - cs * Kd * xs) / (1 + Ks * cs) = (bs ^ 2 * Ks + 2 * bs * Kd * xs - cs * (Kd * xs) ^ 2) / (1 + Ks * cs) := by
  field_simp
  ring

end ChargeResponseAndTheStretchingForce
